import Mathlib

/-!
# The SO(2l+1) Casimir eigenvalue in terms of spin and quasispin

Electrons in LS coupling occupy a shell with n = 2l+1 orbitals (n = 7 for Sm³⁺, 4f⁵). A state of spin S and seniority v has quasispin Q = (n − v)/2. Its SO(n) label W has a entries equal to 2, b entries equal to 1 and the rest 0, where a = n/2 − S − Q and b = 2 min(S, Q). The Casimir operator then has the eigenvalue C = (a + b)(n − a − b) + a(n + 2 − a). These relations are taken as premises; the theorems rewrite C algebraically for the two possible values of b. In the theorems, nn is the number of orbitals n, ss the spin S and qs the quasispin Q, all treated as positive reals, and ag is a, the number of entries of W equal to 2.
-/

open Real

namespace TheSoLCasimirEigenvalueIn

/-- With a = n/2 − S − Q and b = 2S, the value of b when the spin is smaller than the quasispin, the Casimir expression (a + b)(n − a − b) + a(n + 2 − a) equals n(n + 2)/2 − 2S(S + 1) − 2Q(Q + 1). -/
theorem casimir_eigenvalue_spin_smaller (nn ss qs ag : ℝ) (hnn : 0 < nn) (hss : 0 < ss) (hqs : 0 < qs)
    (eag : ag = nn / 2 - ss - qs) :
    (ag + 2 * ss) * (nn - ag - 2 * ss) + ag * (nn + 2 - ag) = nn * (nn + 2) / 2 - 2 * ss * (ss + 1) - 2 * qs * (qs + 1) := by
  subst eag
  ring

/-- With a = n/2 − S − Q and b = 2Q, the value of b when the quasispin is smaller than the spin, the Casimir expression (a + b)(n − a − b) + a(n + 2 − a) equals n(n + 2)/2 − 2S(S + 1) − 2Q(Q + 1). -/
theorem casimir_eigenvalue_quasispin_smaller (nn ss qs ag : ℝ) (hnn : 0 < nn) (hss : 0 < ss) (hqs : 0 < qs)
    (eag : ag = nn / 2 - ss - qs) :
    (ag + 2 * qs) * (nn - ag - 2 * qs) + ag * (nn + 2 - ag) = nn * (nn + 2) / 2 - 2 * ss * (ss + 1) - 2 * qs * (qs + 1) := by
  subst eag
  ring

end TheSoLCasimirEigenvalueIn
